import Mathlib

/-!
# Roller imprint of a Newtonian film: groove clearance and sensitivities of the exit thickness

A roller with load WW per unit length presses ridges of width s, covering a fraction fr of its surface, into a Newtonian film of uniform viscosity η passing at speed U. The premises are steady thin-film flow without slip, ridges much narrower than the contact zone, and vented grooves of depth Dd that are not yet full. The film enters with thickness hz; hh is the local ridge–substrate gap.

Two results are taken as given. Volume conservation makes the mean liquid height in a groove (hz − fr·hh)/(1 − fr). The exit thickness beneath a ridge is h₁ = hz/√(1 + Π), with Π = 2·WW·hz²/(fr·η·s²·U).

The coefficient gg has two meanings: in the derivative with respect to WW, gg = 2·hz²/(fr·η·s²·U); in the derivative with respect to hz, gg = 2·WW/(fr·η·s²·U).
-/

open Real

namespace RollerImprintOfANewtonianFilm

/-- The height hh + Dd of the groove roof minus the mean liquid height in the groove equals (hh − h*)/(1 − fr), where h* = hz − (1 − fr)·Dd. -/
theorem mean_groove_clearance (hh hz Dd fr : ℝ) (hhh : 0 < hh) (hhz : 0 < hz) (hDd : 0 < Dd) (hfr : 0 < fr)
    (hne : 1 - fr ≠ 0) :
    hh + Dd - (hz - fr * hh) / (1 - fr) = (hh - (hz - (1 - fr) * Dd)) / (1 - fr) := by
  field_simp
  ring

/-- With the other quantities fixed, the logarithmic derivative of the exit thickness with respect to the load, WW·∂(ln h₁)/∂WW, equals −Π/(2(1 + Π)), where Π = gg·WW. -/
theorem log_sensitivity_of_exit_thickness_to_load (gg WW hz : ℝ) (hgg : 0 < gg) (hWW : 0 < WW) (hhz : 0 < hz) :
    WW * deriv (fun WW ↦ log (hz / √(1 + gg * WW))) WW = (-gg) * WW / (2 * (1 + gg * WW)) := by
  have hder : HasDerivAt (fun WW ↦ log (hz / √(1 + gg * WW))) _ WW :=
    ((hasDerivAt_const _ hz).fun_div ((((hasDerivAt_id' _).const_mul gg).const_add 1).sqrt (by positivity)) (by positivity)).log (by positivity)
  rw [hder.deriv]
  field_simp
  rw [Real.sq_sqrt (by positivity)]
  ring

/-- With the other quantities fixed, the derivative of the exit thickness h₁ with respect to the entry thickness hz equals (1/√(1 + Π))³, that is (h₁/hz)³, where Π = gg·hz². -/
theorem sensitivity_of_exit_thickness_to_entry_thickness (gg hz : ℝ) (hgg : 0 < gg) (hhz : 0 < hz) :
    deriv (fun hz ↦ hz / √(1 + gg * hz ^ 2)) hz = (1 / √(1 + gg * hz ^ 2)) ^ 3 := by
  have hder : HasDerivAt (fun hz ↦ hz / √(1 + gg * hz ^ 2)) _ hz :=
    (hasDerivAt_id' _).fun_div (((((hasDerivAt_id' _).fun_pow 2).const_mul gg).const_add 1).sqrt (by positivity)) (by positivity)
  rw [hder.deriv]
  field_simp
  rw [Real.sq_sqrt (by positivity)]
  ring

end RollerImprintOfANewtonianFilm
